import Mathlib

/-!
# Allen–Feldman heat conduction in a glass: algebraic steps for a diffusivity bound and a tree network

In a harmonic glass, a mode of angular frequency wi has diffusivity π/(12·wi²)·Σⱼ|Bᵢⱼ|²δ(wi − ωⱼ). With free surfaces, Bᵢⱼ is ωⱼ² − wi² times the position matrix element. The delta function is replaced by a rectangular peak of half-width et and height 1/(2·et).

A model glass is an endless tree of equivalent atoms of mass M, each with four neighbours (two bonds per atom), direction-independent springs K and independent, isotropically distributed bond directions. Here u = ω/√(K/M) is the reduced frequency; ep and epsu both denote the adjacency-matrix eigenvalue ε = 4 − u². The density of states per atom, polarization and unit ε is s, and ep·s/4 is the spectral density between bonded atoms. The conductivity is proportional to the integral over u of the mode heat capacity times the weight wu.
-/

open Real

namespace AllenFeldmanHeatConductionInA

/-- For positive wi and et, the product of the diffusivity prefactor π/(12·wi²), the square of the bound et·(2·wi + et) on the difference of squared frequencies, and the peak height 1/(2·et) equals (π·et/6)·(1 + et/(2·wi))². -/
theorem rectangular_peak_diffusivity_bound_coefficient (wi et : ℝ) (hwi : 0 < wi) (het : 0 < et) :
    π / (12 * wi ^ 2) * (et * (2 * wi + et)) ^ 2 / (2 * et) = π * et / 6 * (1 + et / (2 * wi)) ^ 2 := by
  field_simp
  ring

/-- For positive s and ep, two bonds per atom, each contributing 2·(s² − (ep·s/4)²) to the spectral sum of squared current matrix elements, together give s²·(4 − ep²/4). -/
theorem bond_sum_per_atom_in_terms_of_density_of_states (s ep : ℝ) (hs : 0 < s) (hep : 0 < ep) :
    2 * 2 * (s ^ 2 - (ep * s / 4) ^ 2) = s ^ 2 * (4 - ep ^ 2 / 4) := by
  ring

/-- With epsu = 4 − u² and u > 0, the factor (4 − epsu)·(4 + epsu) in the denominator of the tree's density of states equals u²·(8 − u²). -/
theorem density_of_states_denominator_in_reduced_frequency (u epsu : ℝ) (hu : 0 < u) (eepsu : epsu = 4 - u ^ 2) :
    (4 - epsu) * (4 + epsu) = u ^ 2 * (8 - u ^ 2) := by
  subst eepsu
  ring

/-- For u > 0 and u² ≠ 8, the weight wu = 1 − 4/(u²·(8 − u²)) in the conductivity integral splits into the partial fractions 1 − (1/u² + 1/(8 − u²))/2. -/
theorem conductivity_weight_partial_fractions (u wu : ℝ) (hu : 0 < u) (hne : u ^ 2 * (8 - u ^ 2) ≠ 0) (hne1 : 8 - u ^ 2 ≠ 0)
    (ewu : wu = 1 - 4 / (u ^ 2 * (8 - u ^ 2))) :
    wu = 1 - (1 / u ^ 2 + 1 / (8 - u ^ 2)) / 2 := by
  subst ewu
  field_simp
  ring

end AllenFeldmanHeatConductionInA
